import Mathlib

/-!
# Deposition and etch profiles in cyclic trench filling

Cycles deposit thickness d and etch thickness e at the mouth of a trench with fixed parallel walls, depth Ls and width ws; rr = e/d. Each step's gas diffuses steadily along the depth with diffusivity D = kk·v·ws (v mean molecular speed, kk a dimensionless constant) and reacts only on the side walls, with first-order rate constant k = b·v/4 (b reaction probability per collision). Thickness changes are proportional to consumption. x is depth divided by Ls, and u = 1−x. A step's thickness profile, normalised at the mouth, is f = cosh(φu)/cosh φ, with Thiele modulus φ given by φ² = 2k·Ls²/(D·ws). p and y are Thiele moduli; where q appears, p belongs to deposition and q to etching. For q > p, constriction-free filling requires g(p) < g(q), where g(y) = y²/cosh y.
-/

open Real

namespace DepositionAndEtchProfilesInCyclic

/-- The profile cosh(p(1−x))/cosh p equals 1 at the mouth, x = 0. -/
theorem profile_eq_one_at_mouth (p : ℝ) (hp : 0 < p) :
    cosh (p * (1 - 0)) / cosh p = 1 := by
  field_simp
  ring

/-- The derivative of the profile cosh(p(1−x))/cosh p with respect to x vanishes at the bottom of the side wall, x = 1. -/
theorem profile_slope_zero_at_bottom (p : ℝ) (hp : 0 < p) :
    deriv (fun x ↦ cosh (p * (1 - x)) / cosh p) 1 = 0 := by
  have hder : HasDerivAt (fun x ↦ cosh (p * (1 - x)) / cosh p) _ 1 :=
    (((hasDerivAt_id' _).const_sub 1).const_mul p).cosh.div_const (cosh p)
  rw [hder.deriv]
  norm_num

/-- For the deposition and etch profiles f_d and f_e, the net growth at scaled height u > 0 minus that at the mouth, in units of d, is f_d − rr·f_e − (1−rr) = (1−s_e)(rr·P_e − r₀·P_d). Here s_d = 1/cosh p and s_e = 1/cosh q are the bottom-to-mouth ratios, r₀ = (1−s_d)/(1−s_e), and the shapes P_d and P_e are (cosh φ − cosh(φu))/(cosh φ − 1) at φ = p and φ = q. -/
theorem net_growth_excess_in_terms_of_shapes (u p q rr : ℝ) (hu : 0 < u) (hp : 0 < p) (hq : 0 < q) (hrr : 0 < rr)
    (hne : cosh q - 1 ≠ 0) (hne1 : cosh p - 1 ≠ 0) (hne2 : 1 - 1 / cosh q ≠ 0) :
    cosh (p * u) / cosh p - rr * cosh (q * u) / cosh q - (1 - rr) = (1 - 1 / cosh q) * (rr * (cosh q - cosh (q * u)) / (cosh q - 1) - (1 - 1 / cosh p) / (1 - 1 / cosh q) * (cosh p - cosh (p * u)) / (cosh p - 1)) := by
  field_simp
  ring

/-- At scaled depth x > 0, the derivative with respect to x of the profile with Thiele modulus p is −p·sinh(p(1−x))/cosh p. -/
theorem profile_slope_formula (x p : ℝ) (hx : 0 < x) (hp : 0 < p) :
    deriv (fun x ↦ cosh (p * (1 - x)) / cosh p) x = (-p) * sinh (p * (1 - x)) / cosh p := by
  have hder : HasDerivAt (fun x ↦ cosh (p * (1 - x)) / cosh p) _ x :=
    (((hasDerivAt_id' _).const_sub 1).const_mul p).cosh.div_const (cosh p)
  rw [hder.deriv]
  ring

/-- For a Thiele modulus y > 0, the derivative of g(y) = y²/cosh y is y(2 − y·tanh y)/cosh y. -/
theorem deriv_modulus_sq_div_cosh (y : ℝ) (hy : 0 < y) :
    deriv (fun y ↦ y ^ 2 / cosh y) y = y * (2 - y * tanh y) / cosh y := by
  have hder : HasDerivAt (fun y ↦ y ^ 2 / cosh y) _ y :=
    ((hasDerivAt_id' _).fun_pow 2).fun_div (hasDerivAt_id' _).cosh (by positivity)
  rw [hder.deriv]
  simp only [Real.sinh_eq, Real.cosh_eq, Real.tanh_eq_sinh_div_cosh]
  field_simp
  ring

/-- With k = b·v/4 and D = kk·v·ws, the squared Thiele modulus 2k·Ls²/(D·ws) equals b/(2·kk) times the square of the aspect ratio Ls/ws, independent of the mean molecular speed v. -/
theorem thiele_modulus_sq_from_aspect_ratio (b v Ls ws kk : ℝ) (hb : 0 < b) (hv : 0 < v) (hLs : 0 < Ls) (hws : 0 < ws) (hkk : 0 < kk) :
    2 * (b * v / 4) * Ls ^ 2 / (kk * v * ws * ws) = b / (2 * kk) * (Ls / ws) ^ 2 := by
  field_simp
  ring

end DepositionAndEtchProfilesInCyclic
